import Mathlib

/-!
# Biexciton and trion yields of a quantum dot

A quantum dot has one electron level and one hole level, each twofold degenerate. Recombination is radiative or Auger, spin relaxation is fast, and spectator carriers do not alter a process. Counting the carriers then gives the rates assumed here: both trions (an exciton plus one extra electron or hole) radiate at 2k, and the biexciton radiates at 4k and has the Auger rate 2(ap + am).

k is the radiative rate of the exciton, averaged over its four spin configurations. am and ap are the Auger rates of the negative and the positive trion, whose total decay rates are 2k + am and 2k + ap. K2s is the total decay rate of the biexciton. Qms, Qps and Qxs are the yields of the negative trion, the positive trion and the biexciton: the probability that the next recombination out of that state emits a photon.
-/

open Real

namespace BiexcitonAndTrionYieldsOfA

/-- The reciprocal of the biexciton yield equals the sum of the reciprocals of the two trion yields, minus one. -/
theorem inv_biexciton_yield_eq_sum_inv_trion_yields_sub_one (k am ap Qms Qps K2s Qxs : ℝ) (hk : 0 < k) (ham : 0 < am) (hap : 0 < ap)
    (eQms : Qms = 2 * k / (2 * k + am)) (eQps : Qps = 2 * k / (2 * k + ap))
    (eK2s : K2s = 4 * k + 2 * (ap + am)) (eQxs : Qxs = 4 * k / K2s) :
    1 / Qxs = 1 / Qps + 1 / Qms - 1 := by
  subst eQxs eK2s eQps eQms
  field_simp
  ring

/-- The total decay rate of the biexciton is twice the sum of the total decay rates of the two trions, minus four times the radiative rate of the exciton. -/
theorem biexciton_decay_rate_eq_twice_sum_trion_decay_rates_sub (k am ap K2s : ℝ) (hk : 0 < k) (ham : 0 < am) (hap : 0 < ap)
    (eK2s : K2s = 4 * k + 2 * (ap + am)) :
    K2s = 2 * (2 * k + ap + (2 * k + am)) - 4 * k := by
  subst eK2s
  ring

end BiexcitonAndTrionYieldsOfA
